import Mathlib

/-!
# Radial moments of hydrogenic states: checks against the Kramers–Pasternack recursion and the Laguerre Jacobi matrix

A nonrelativistic electron with quantum numbers n and l is bound to a point nucleus of charge Ze. With a = a₀/Z (a₀ the Bohr radius), the dimensionless moments Mₖ = ⟨rᵏ⟩/aᵏ obey the Kramers–Pasternack recursion (k+1)Mₖ/n² − (2k+1)Mₖ₋₁ + (k/4)[(2l+1)²−k²]Mₖ₋₂ = 0, with M₀ = 1. Mm1, Mp1 and Mp2 denote M₋₁, M₁ and M₂; Lam is l(l+1).

For integer k ≥ −1, also Mₖ = (n/2)ᵏ(Jᵏ⁺¹)ₚₚ/(2n), where p = n−l−1 and J is the tridiagonal Jacobi matrix of the orthonormal Laguerre polynomials with parameter 2l+1. Its diagonal entries at p−1, p, p+1 are 2n−2, 2n, 2n+2; blo and bhi are the squares of the entries linking p to p−1 and p+1, respectively.

The theorems are algebraic checks that take the closed forms as hypotheses and treat n and l as positive reals.
-/

open Real

namespace RadialMomentsOfHydrogenicStatesChecks

/-- The closed forms M₋₁ = 1/n² and M₁ = [3n² − l(l+1)]/2 satisfy the Kramers–Pasternack recursion at k = 1, with M₀ = 1. -/
theorem moments_satisfy_kramers_recursion_at_k_one (n l Mm1 Lam Mp1 : ℝ) (hn : 0 < n) (hl : 0 < l) (eMm1 : Mm1 = 1 / n ^ 2)
    (eLam : Lam = l * (l + 1)) (eMp1 : Mp1 = (3 * n ^ 2 - Lam) / 2) :
    2 * Mp1 / n ^ 2 + ((2 * l + 1) ^ 2 - 1) / 4 * Mm1 = 3 := by
  subst eMp1 eLam eMm1
  field_simp
  ring

/-- The closed forms M₁ = [3n² − l(l+1)]/2 and M₂ = n²[5n² + 1 − 3l(l+1)]/2 satisfy the Kramers–Pasternack recursion at k = 2, with M₀ = 1. -/
theorem moments_satisfy_kramers_recursion_at_k_two (n l Lam Mp1 Mp2 : ℝ) (hn : 0 < n) (hl : 0 < l) (eLam : Lam = l * (l + 1))
    (eMp1 : Mp1 = (3 * n ^ 2 - Lam) / 2) (eMp2 : Mp2 = n ^ 2 / 2 * (5 * n ^ 2 + 1 - 3 * Lam)) :
    3 * Mp2 / n ^ 2 + ((2 * l + 1) ^ 2 - 4) / 2 = 5 * Mp1 := by
  subst eMp2 eMp1 eLam
  field_simp
  ring

/-- With blo = (n−l−1)(n+l) and bhi = (n−l)(n+l+1), the expression for (J²)ₚₚ/4 equals the closed form of the dimensionless mean radius, M₁ = [3n² − l(l+1)]/2. -/
theorem jacobi_expression_equals_first_moment (n l Lam Mp1 bhi blo : ℝ) (hn : 0 < n) (hl : 0 < l) (eLam : Lam = l * (l + 1))
    (eMp1 : Mp1 = (3 * n ^ 2 - Lam) / 2) (ebhi : bhi = (n - l) * (n + l + 1))
    (eblo : blo = (n - l - 1) * (n + l)) :
    ((2 * n) ^ 2 + blo + bhi) / 4 = Mp1 := by
  subst eblo ebhi eMp1 eLam
  ring

/-- With blo = (n−l−1)(n+l) and bhi = (n−l)(n+l+1), the expression for (n/8)(J³)ₚₚ equals the closed form of the dimensionless mean square radius, M₂ = n²[5n² + 1 − 3l(l+1)]/2. -/
theorem jacobi_expression_equals_second_moment (n l Lam Mp2 bhi blo : ℝ) (hn : 0 < n) (hl : 0 < l) (eLam : Lam = l * (l + 1))
    (eMp2 : Mp2 = n ^ 2 / 2 * (5 * n ^ 2 + 1 - 3 * Lam)) (ebhi : bhi = (n - l) * (n + l + 1))
    (eblo : blo = (n - l - 1) * (n + l)) :
    n / 8 * ((2 * n) ^ 3 + bhi * (6 * n + 2) + blo * (6 * n - 2)) = Mp2 := by
  subst eblo ebhi eMp2 eLam
  ring

end RadialMomentsOfHydrogenicStatesChecks
